import Mathlib

/-!
# Brownian sphere with Basset–Boussinesq memory: added mass and partial fractions

A rigid sphere of radius aa and mass M moves without slip in an unbounded incompressible fluid of density rh and kinematic viscosity nv, obeying the linearised Navier–Stokes equations. With sv the Laplace variable and κ² = sv/nv, the friction is ζ = ζ₀(1 + κ·aa + κ²·aa²/9), where ζ₀ = 6π·rh·nv·aa is the Stokes coefficient. The displaced fluid has mass m_f = 4π·aa³·rh/3, and M* = M + m_f/2.

In classical equilibrium at temperature T, the Laplace transform of the autocorrelation of one velocity component is k_BT/(M·sv + ζ) = k_BT/(M*(w + p)(w + q)). Here w = √sv, and p and q are defined by p + q = ζ₀·aa/(M*·√nv) and pq = ζ₀/M*. They are real, positive and distinct when M/m_f < 5/8.
-/

open Real

namespace BrownianSphereWithBassetBoussinesqMemory

/-- For positive radius, density, kinematic viscosity and Laplace variable, the friction term ζ₀·κ²·aa²/9 equals m_f·sv/2, half the displaced fluid mass times the Laplace variable. -/
theorem quadratic_friction_term_eq_added_mass_term (aa rh sv nv : ℝ) (haa : 0 < aa) (hrh : 0 < rh) (hsv : 0 < sv) (hnv : 0 < nv) :
    6 * π * rh * nv * aa * (sv / nv) * aa ^ 2 / 9 = 4 * π * aa ^ 3 * rh / 3 * sv / 2 := by
  field_simp
  ring

/-- For real positive p, q and w with p ≠ q, the factor 1/((w + p)(w + q)) in the transformed velocity autocorrelation equals the difference 1/(w + q) − 1/(w + p) divided by p − q. -/
theorem velocity_autocorrelation_transform_partial_fractions (p q w : ℝ) (hp : 0 < p) (hq : 0 < q) (hw : 0 < w) (hne : p - q ≠ 0) :
    (1 / (w + q) - 1 / (w + p)) / (p - q) = 1 / ((w + p) * (w + q)) := by
  field_simp
  ring

end BrownianSphereWithBassetBoussinesqMemory
